import Mathlib

/-!
# Voltage and current on a resistive line, and the sensitivity of a reflection coefficient to capacitance

The first two theorems concern a uniform line along z that has only series resistance Zs and shunt conductance Yp, both per unit length and positive. Its voltage is exp(−gs·z), with amplitude 1 and attenuation constant gs = √(Zs·Yp). Its current, positive towards +z, is Yp/gs times the voltage.

The third theorem concerns a load measured against a different line, which has shunt capacitance x > 0 per unit length and negligible shunt conductance. For a fixed reading and a fixed propagation constant, the load impedance inferred from the measurement is u/x, where u does not depend on x. This impedance is taken as real and positive. Gc = (u/x − w)/(u/x + w) is the load's reflection coefficient referred to the real, positive impedance w.
-/

open Real

namespace VoltageAndCurrentOnAResistive

/-- The derivative of the current with respect to position z is minus the shunt conductance per unit length times the voltage. -/
theorem deriv_current_eq_neg_conductance_mul_voltage (z Zs Yp gs : ℝ) (hz : 0 < z) (hZs : 0 < Zs) (hYp : 0 < Yp) (egs : gs = √(Zs * Yp)) :
    deriv (fun z ↦ exp ((-√(Zs * Yp)) * z) * Yp / √(Zs * Yp)) z = (-Yp) * exp ((-gs) * z) := by
  subst egs
  have hder : HasDerivAt (fun z ↦ exp ((-√(Zs * Yp)) * z) * Yp / √(Zs * Yp)) _ z :=
    (((hasDerivAt_id' _).const_mul (-√(Zs * Yp))).exp.mul_const Yp).div_const (√(Zs * Yp))
  rw [hder.deriv]
  field_simp

/-- The derivative of the voltage with respect to position z is minus the series resistance per unit length times the current. -/
theorem deriv_voltage_eq_neg_resistance_mul_current (z Zs Yp gs : ℝ) (hz : 0 < z) (hZs : 0 < Zs) (hYp : 0 < Yp) (egs : gs = √(Zs * Yp)) :
    deriv (fun z ↦ exp ((-√(Zs * Yp)) * z)) z = (-Zs) * (Yp / gs) * exp ((-gs) * z) := by
  subst egs
  have hder : HasDerivAt (fun z ↦ exp ((-√(Zs * Yp)) * z)) _ z :=
    ((hasDerivAt_id' _).const_mul (-√(Zs * Yp))).exp
  rw [hder.deriv]
  grind

/-- The capacitance per unit length times the derivative of the load's reflection coefficient Gc with respect to that capacitance equals −(1 − Gc²)/2. -/
theorem capacitance_mul_deriv_reflection_coefficient (x u w Gc : ℝ) (hx : 0 < x) (hu : 0 < u) (hw : 0 < w)
    (eGc : Gc = (u / x - w) / (u / x + w)) :
    x * deriv (fun x ↦ (u / x - w) / (u / x + w)) x = (-(1 - Gc ^ 2)) / 2 := by
  subst eGc
  have hder : HasDerivAt (fun x ↦ (u / x - w) / (u / x + w)) _ x :=
    (((hasDerivAt_const _ u).fun_div (hasDerivAt_id' _) (by positivity)).sub_const w).fun_div (((hasDerivAt_const _ u).fun_div (hasDerivAt_id' _) (by positivity)).add_const w) (by positivity)
  rw [hder.deriv]
  field_simp
  ring

end VoltageAndCurrentOnAResistive
